import Mathlib

/-!
# Abbe Error of a Stage Interferometer with Pitch Correction

A wafer stage carries a flat mirror whose position is read by a horizontal interferometer beam. The x axis runs along the beam from the wafer towards the mirror. The stage is pitched by the angle q, positive when its upward direction turns towards +x, with cos q ≠ 0. A target point on the wafer lies in the exposure plane at coordinate xP, at perpendicular distance Lm from the mirror plane. The beam runs at depth hb below the exposure plane, and a second, parallel beam runs dz lower. The reading of the first beam is taken as mread = xP + Lm / cos q − hb · tan q. The controller stores hc as the value of hb, measures tan q with an error nu, and estimates the target position as xhat = mread − Lm + hc · (tan q + nu). All these quantities except nu, mread and xhat are assumed positive.
-/

open Real

namespace AbbeErrorOfAStageInterferometer

/-- The reading of the first beam minus that of the second, lower beam equals the beam separation times the tangent of the pitch. -/
theorem reading_difference_eq_separation_mul_tan_pitch (q xP Lm hb dz mread : ℝ) (hq : 0 < q) (hxP : 0 < xP) (hLm : 0 < Lm) (hhb : 0 < hb)
    (hdz : 0 < dz) (hne : cos q ≠ 0) (emread : mread = xP + Lm / cos q - hb * tan q) :
    mread - (xP + Lm / cos q - (hb + dz) * tan q) = dz * tan q := by
  subst emread
  ring

/-- The true target position minus its corrected estimate is the offset error (hb − hc) times the tangent of the pitch, minus the stored offset times the error of the measured tangent, minus the term Lm · (1 / cos q − 1). -/
theorem residual_position_error_after_pitch_correction (q xP Lm hb hc nu mread xhat : ℝ) (hq : 0 < q) (hxP : 0 < xP) (hLm : 0 < Lm)
    (hhb : 0 < hb) (hhc : 0 < hc) (hne : cos q ≠ 0)
    (emread : mread = xP + Lm / cos q - hb * tan q)
    (exhat : xhat = mread - Lm + hc * (tan q + nu)) :
    xP - xhat = (hb - hc) * tan q - hc * nu - Lm * (1 / cos q - 1) := by
  subst exhat emread
  ring

end AbbeErrorOfAStageInterferometer
